import Mathlib

/-!
# Microwave absorption in a thin conducting sheet

A plane wave in vacuum hits a free-standing, electrically thin, nonmagnetic conducting sheet from one side at normal incidence. The sheet has a real sheet resistance Rₛ, and x = Z₀/Rₛ > 0 is the ratio of the vacuum impedance Z₀ = μ₀c to it. The electric field is continuous across the sheet, and the magnetic field jumps by the sheet current.

These conditions give the electric-field amplitudes, relative to the incident wave, as −x/(2 + x) for reflection and 2/(2 + x) for transmission. Their squares are the reflected and transmitted shares of the incident power. The Joule heat in the sheet, as a share of the incident power, is x times the transmitted share. The theorems take these expressions as given.
-/

open Real

namespace MicrowaveAbsorptionInAThinConducting

/-- The share of the incident power that is neither reflected nor transmitted equals 4x/(2 + x)². -/
theorem absorbed_share_from_power_balance (x : ℝ) (hx : 0 < x) :
    1 - (x / (2 + x)) ^ 2 - (2 / (2 + x)) ^ 2 = 4 * x / (2 + x) ^ 2 := by
  field_simp
  ring

/-- The Joule heat in the sheet, as a share of the incident power, equals 4x/(2 + x)². -/
theorem joule_heat_share_eq (x : ℝ) (hx : 0 < x) :
    x * (2 / (2 + x)) ^ 2 = 4 * x / (2 + x) ^ 2 := by
  field_simp
  ring

/-- The absorbed share 4x/(2 + x)² differs from one half by (x − 2)²/(2(x + 2)²). -/
theorem half_minus_absorbed_share_eq (x : ℝ) (hx : 0 < x) :
    1 / 2 - 4 * x / (2 + x) ^ 2 = (x - 2) ^ 2 / (2 * (x + 2) ^ 2) := by
  field_simp
  ring

/-- A sheet with ratio 4/x reflects the same share of the incident power as a sheet with ratio x transmits. -/
theorem reflected_share_at_four_div_eq_transmitted_share (x : ℝ) (hx : 0 < x) :
    (4 / x / (2 + 4 / x)) ^ 2 = (2 / (2 + x)) ^ 2 := by
  field_simp
  ring

end MicrowaveAbsorptionInAThinConducting
